# Parity counts at two momenta give a minimum number of Wilson-loop eigenvalues −1

After computing the Wilson loop of the occupied bands of an inversion-symmetric crystal, along a line in momentum space that inversion maps to itself, one can compare its number of eigenvalues $-1$ with a minimum found from the parities at $k=0$ and $k=\pi$ alone. A smaller number points to an error in the loop or in the parities. The comparison applies to an isolated group of $m$ bands of non-interacting electrons whose transport respects inversion.

The origin of coordinates must lie at the inversion centre used for the parities. An eigenvalue $e^{i\theta}$ of the loop then stands for a Wannier centre at $\theta/2\pi$ lattice constants from the inversion centre, up to a sign convention; another origin would shift all the phases. The eigenvalue $-1$ is therefore a centre half a cell away. The problems below derive the minimum, first for a product $W=ST$ of two $m\times m$ matrices that square to one, then for a loop built from transport matrices.

In Lean the bands are labelled by a finite type `n`, so $m$ is `Fintype.card n`, and the matrices have complex entries.

```lean
import Mathlib

open Matrix

namespace InversionWilsonLoop

variable {n : Type*} [Fintype n] [DecidableEq n]
```

For a matrix $A$ and a complex number $z$, write $N_A(z)=\dim\ker(A-z)$. This is `centreCount A z`. Despite its name, the function accepts any square matrix, and it also counts parities below. It counts independent eigenvectors, which for a unitary loop is the usual multiplicity.

```lean
/-- The number of linearly independent eigenvectors of the square matrix `W` with eigenvalue `z`. -/
noncomputable def centreCount (W : Matrix n n ℂ) (z : ℂ) : ℕ :=
  Module.finrank ℂ (Module.End.eigenspace (Matrix.toLin' W) z)
```

## (a) Counting parities with a trace

Let $S^2=1$ and $\varepsilon=\pm1$. Show that the number of states of parity $\varepsilon$ satisfies
$$2N_S(\varepsilon)=m+\varepsilon\,\mathrm{tr}\,S .$$

**Solution.** Put $\Pi=(1+\varepsilon S)/2$. Since $S^2=1$ and $\varepsilon^2=1$,
$$S\Pi=\tfrac12(S+\varepsilon)=\varepsilon\Pi ,$$
so $\Pi$ maps every vector into the eigenspace of $\varepsilon$. If $Sv=\varepsilon v$, then $\Pi v=\tfrac12(1+\varepsilon^2)v=v$. Hence $\Pi$ is a projector onto that eigenspace, and its trace is the dimension:
$$N_S(\varepsilon)=\mathrm{tr}\,\Pi=\tfrac12(m+\varepsilon\,\mathrm{tr}\,S).$$

In the Lean proof, `hp` contains the two properties of $\Pi$, each checked for both signs of $\varepsilon$. The library fact `hp.trace` equates trace and dimension, and `linear_combination` solves for the count. The sign enters as a complex number with `ε * ε = 1`. No Hermiticity or unitarity of $S$ is assumed.

```lean
/-- For a square matrix `S` with `S² = 1` and a sign `ε = ±1`, twice the number of independent
eigenvectors of `S` with eigenvalue `ε` is the size of `S` plus `ε` times its trace. -/
theorem two_mul_parity_count {S : Matrix n n ℂ} (hS : S * S = 1) {ε : ℂ} (hε : ε * ε = 1) :
    2 * (centreCount S ε : ℂ) = Fintype.card n + ε * S.trace := by
  have hf : ∀ x, Matrix.toLin' S (Matrix.toLin' S x) = x := by
    intro x
    rw [← LinearMap.comp_apply, ← Matrix.toLin'_mul, hS, Matrix.toLin'_one, LinearMap.id_apply]
  -- (1 + ε S) / 2 projects onto the states of parity ε
  have hp : LinearMap.IsProj (Module.End.eigenspace (Matrix.toLin' S) ε)
      ((1 / 2 : ℂ) • (LinearMap.id + ε • Matrix.toLin' S)) := by
    constructor
    · intro x
      rw [Module.End.mem_eigenspace_iff]
      simp only [LinearMap.smul_apply, LinearMap.add_apply, LinearMap.id_apply, map_smul,
        map_add, hf]
      rcases mul_self_eq_one_iff.mp hε with rfl | rfl <;> module
    · intro x hx
      rw [Module.End.mem_eigenspace_iff] at hx
      simp only [LinearMap.smul_apply, LinearMap.add_apply, LinearMap.id_apply, hx]
      rcases mul_self_eq_one_iff.mp hε with rfl | rfl <;> module
  have htr : LinearMap.trace ℂ (n → ℂ) (Matrix.toLin' S) = S.trace := by
    rw [LinearMap.trace_eq_matrix_trace ℂ (Pi.basisFun ℂ n), LinearMap.toMatrix_eq_toMatrix',
      LinearMap.toMatrix'_toLin']
  -- the trace of a projector is the dimension of its range
  have t := hp.trace
  rw [map_smul, map_add, map_smul, htr, LinearMap.trace_id,
    Module.finrank_fintype_fun_eq_card, smul_eq_mul, smul_eq_mul] at t
  unfold centreCount
  linear_combination -2 * t
```

## (b) Shared eigenvectors of two matrices

Let $S$ and $T$ be any $m\times m$ matrices, and $a$, $b$ any complex numbers. Show that
$$N_S(a)+N_T(b)\le m+N_{ST}(ab).$$

**Solution.** Let $U=\ker(S-a)$ and $V=\ker(T-b)$. A vector $v$ in both spaces satisfies $STv=S(bv)=ab\,v$, so $U\cap V\subseteq\ker(ST-ab)$. Because $U+V$ has dimension at most $m$,
$$N_{ST}(ab)\ge\dim(U\cap V)=\dim U+\dim V-\dim(U+V)\ge N_S(a)+N_T(b)-m .$$

The inclusion is `hle`. The facts `h1`, `h2` and `h3` are the three dimension statements in this chain, and `omega` combines them as inequalities between natural numbers.

```lean
/-- For square matrices `S` and `T` of equal size, the geometric multiplicities of `a` in `S` and of
`b` in `T` add up to at most the matrix size plus the geometric multiplicity of `a b` in `S T`. -/
theorem count_add_count_le (S T : Matrix n n ℂ) (a b : ℂ) :
    centreCount S a + centreCount T b ≤ Fintype.card n + centreCount (S * T) (a * b) := by
  have hle : Module.End.eigenspace (Matrix.toLin' S) a ⊓
      Module.End.eigenspace (Matrix.toLin' T) b ≤
      Module.End.eigenspace (Matrix.toLin' (S * T)) (a * b) := by
    intro v hv
    obtain ⟨h1, h2⟩ := Submodule.mem_inf.mp hv
    rw [Module.End.mem_eigenspace_iff] at h1 h2 ⊢
    rw [Matrix.toLin'_mul, LinearMap.comp_apply, h2, map_smul, h1, smul_smul, mul_comm b a]
  have h1 := Submodule.finrank_mono hle
  have h2 := Submodule.finrank_sup_add_finrank_inf_eq
    (Module.End.eigenspace (Matrix.toLin' S) a) (Module.End.eigenspace (Matrix.toLin' T) b)
  have h3 := Submodule.finrank_le (Module.End.eigenspace (Matrix.toLin' S) a ⊔
    Module.End.eigenspace (Matrix.toLin' T) b)
  rw [Module.finrank_fintype_fun_eq_card] at h3
  unfold centreCount
  omega
```

## (c) Eigenvalues fixed by either sign

Let $S^2=T^2=1$ and $\sigma=\pm1$. Show that
$$N_{ST}(\sigma)\ge\tfrac12\,|\mathrm{tr}\,S+\sigma\,\mathrm{tr}\,T| .$$

**Solution.** The sign $\sigma$ is a product of parities in two ways, $1\cdot\sigma$ and $(-1)(-\sigma)$. The first, with (b) and then (a), gives
$$N_{ST}(\sigma)\ge N_S(1)+N_T(\sigma)-m=\tfrac12(\mathrm{tr}\,S+\sigma\,\mathrm{tr}\,T).$$
The second gives
$$N_{ST}(\sigma)\ge N_S(-1)+N_T(-\sigma)-m=-\tfrac12(\mathrm{tr}\,S+\sigma\,\mathrm{tr}\,T).$$
By (a) the traces are real, so the two lines together are the bound with the absolute value.

Lean writes the absolute value as the complex norm `‖·‖`, because a trace of a complex matrix has complex type. The two products of parities are `c1` and `c2`. The equation `hz` shows that the combination of traces is a real number, after which `abs_le` splits the claim into the two inequalities above.

```lean
/-- If `S² = T² = 1` and `σ = ±1`, the product `S T` has the eigenvalue `σ` with multiplicity at
least `|tr S + σ tr T| / 2`. -/
theorem pinned_centres {S T : Matrix n n ℂ} (hS : S * S = 1) (hT : T * T = 1)
    {σ : ℂ} (hσ : σ * σ = 1) :
    ‖S.trace + σ * T.trace‖ / 2 ≤ centreCount (S * T) σ := by
  have h1 := two_mul_parity_count hS (ε := 1) (by norm_num)
  have h2 := two_mul_parity_count hT hσ
  have h3 := two_mul_parity_count hS (ε := -1) (by norm_num)
  have h4 := two_mul_parity_count hT (ε := -σ) (by rw [neg_mul_neg, hσ])
  -- the two parities exhaust the bands
  have e1 : (centreCount S 1 : ℂ) + centreCount S (-1) = Fintype.card n := by
    linear_combination (h1 + h3) / 2
  have e2 : (centreCount T σ : ℂ) + centreCount T (-σ) = Fintype.card n := by
    linear_combination (h2 + h4) / 2
  have r1 : (centreCount S 1 : ℝ) + centreCount S (-1) = Fintype.card n := by
    exact_mod_cast e1
  have r2 : (centreCount T σ : ℝ) + centreCount T (-σ) = Fintype.card n := by
    exact_mod_cast e2
  -- the two ways to obtain σ as a product of parities
  have c1 := count_add_count_le S T 1 σ
  have c2 := count_add_count_le S T (-1) (-σ)
  rw [one_mul] at c1
  rw [neg_mul_neg, one_mul] at c2
  have d1 : (centreCount S 1 : ℝ) + centreCount T σ ≤
      Fintype.card n + centreCount (S * T) σ := by exact_mod_cast c1
  have d2 : (centreCount S (-1) : ℝ) + centreCount T (-σ) ≤
      Fintype.card n + centreCount (S * T) σ := by exact_mod_cast c2
  have hz : S.trace + σ * T.trace =
      ((2 * ((centreCount S 1 : ℝ) + centreCount T σ - Fintype.card n) : ℝ) : ℂ) := by
    push_cast
    linear_combination -h1 - h2
  have hb : ‖S.trace + σ * T.trace‖ ≤ 2 * (centreCount (S * T) σ : ℝ) := by
    rw [hz, Complex.norm_real, Real.norm_eq_abs, abs_le]
    constructor <;> linarith
  linarith
```

## (d) Centres half a cell away

Let $S^2=T^2=1$. Show that the loop $ST$ satisfies
$$N_{ST}(-1)\ge\tfrac12\,|\mathrm{tr}\,S-\mathrm{tr}\,T| .$$

**Solution.** Set $\sigma=-1$ in (c). The Lean proof does the same and rewrites the sum as a difference.

```lean
/-- If `S² = T² = 1`, the product `S T` has the eigenvalue `-1` with multiplicity at least
`|tr S - tr T| / 2`. -/
theorem half_cell_centres {S T : Matrix n n ℂ} (hS : S * S = 1) (hT : T * T = 1) :
    ‖S.trace - T.trace‖ / 2 ≤ centreCount (S * T) (-1) := by
  have h := pinned_centres hS hT (σ := -1) (by norm_num)
  rwa [neg_one_mul, ← sub_eq_add_neg] at h
```

## (e) The loop of an inversion-symmetric band group

Let $K$ transport the occupied states from $k=-\pi$ to $0$, and $L$ from $0$ to $\pi$, with the same basis used at $-\pi$ and $\pi$. Let $P_0$ and $P_1$ be the inversion matrices at $0$ and at the zone boundary, with $P_0^2=P_1^2=1$. Inversion turns the path from $-\pi$ to $0$ into the path from $\pi$ to $0$, whose transport is $L^{-1}$. Hence $P_0K=L^{-1}P_1$, or $LP_0K=P_1$. Show that
$$N_{LK}(-1)\ge\tfrac12\,|\mathrm{tr}\,P_0-\mathrm{tr}\,P_1| .$$

**Solution.** Multiplying the symmetry relation by $P_1$ from the right gives $L(P_0KP_1)=1$. For square matrices a right inverse is also a left inverse, so $P_0KP_1L=1$, and multiplication by $P_0$ from the left gives $KP_1L=P_0$.

Now take $S=LKP_1$. Then
$$S^2=L(KP_1L)KP_1=LP_0KP_1=P_1^2=1,$$
$$\mathrm{tr}\,S=\mathrm{tr}(KP_1L)=\mathrm{tr}\,P_0,\qquad SP_1=LK .$$
Part (d) with $T=P_1$ gives the bound. By (a), its right-hand side is the difference, in absolute value, between the numbers of odd states at the two momenta.

The Lean names `hKL`, `hS`, `htr` and `hW` are these four identities in the order used, and `mul_eq_one_comm` exchanges right and left inverse. The theorem takes $LP_0K=P_1$ as the hypothesis `h`; its derivation from Bloch states is the physical argument in the problem statement above. On a momentum mesh that is symmetric about zero and contains $0$ and $\pm\pi$, that argument needs unitary link matrices, since a raw overlap matrix is in general not inverted by reversing the step.

```lean
/-- Let `K` transport the bands from `-π` to `0` and `L` from `0` to `π`, and let the inversion
matrices `P₀` at `0` and `P₁` at the zone boundary square to one. If inversion symmetry
`L P₀ K = P₁` holds, the Wilson loop `L K` has the eigenvalue `-1` with multiplicity at least
`|tr P₀ - tr P₁| / 2`. -/
theorem inversion_protected_centres {P₀ P₁ L K : Matrix n n ℂ} (h0 : P₀ * P₀ = 1)
    (h1 : P₁ * P₁ = 1) (h : L * P₀ * K = P₁) :
    ‖P₀.trace - P₁.trace‖ / 2 ≤ centreCount (L * K) (-1) := by
  have hinv : L * (P₀ * K * P₁) = 1 := by
    rw [← mul_assoc, ← mul_assoc, h, h1]
  have hinv' : P₀ * K * P₁ * L = 1 := mul_eq_one_comm.mp hinv
  have hKL : K * P₁ * L = P₀ := by
    calc K * P₁ * L = P₀ * P₀ * (K * P₁ * L) := by rw [h0, one_mul]
      _ = P₀ * (P₀ * K * P₁ * L) := by noncomm_ring
      _ = P₀ := by rw [hinv', mul_one]
  -- L K P₁ is the inversion matrix at 0, transported to the zone boundary
  have hS : (L * K * P₁) * (L * K * P₁) = 1 := by
    calc (L * K * P₁) * (L * K * P₁) = L * (K * P₁ * L) * K * P₁ := by noncomm_ring
      _ = 1 := by rw [hKL, h, h1]
  have htr : (L * K * P₁).trace = P₀.trace := by
    rw [mul_assoc, Matrix.trace_mul_comm, hKL]
  have hW : L * K * P₁ * P₁ = L * K := by rw [mul_assoc, h1, mul_one]
  have key := half_cell_centres hS h1
  rwa [htr, hW] at key
```

## (f) Three bands with unequal parities

Let $P_0=\mathrm{diag}(1,1,-1)$ and $P_1=\mathrm{diag}(1,-1,-1)$, and let
$$L=\begin{pmatrix}3/5&0&-4/5\\0&1&0\\4/5&0&3/5\end{pmatrix},\qquad
K=\begin{pmatrix}3/5&0&-4/5\\0&-1&0\\4/5&0&3/5\end{pmatrix}.$$
Show that
$$P_0^2=P_1^2=1,\qquad LP_0K=P_1,\qquad \mathrm{tr}\,P_0-\mathrm{tr}\,P_1=2 .$$

**Solution.** The squares are immediate. In the plane of the first and third states, $L$ and $K$ both act as a rotation $R$, and $P_0$ acts as the reflection $Z=\mathrm{diag}(1,-1)$. A reflection reverses a rotation, $RZ=ZR^{-1}$, so $RZR=Z$. On the second state the product is $1\cdot1\cdot(-1)=-1$. Together these give $P_1$. The traces are $1$ and $-1$.

Part (e) then requires at least one eigenvalue $-1$. Here the loop $LK$ has exactly one, from the second state; $R^2$ supplies the pair $(-7\pm24i)/25$.

Lean checks the four relations, the matrix equations entry by entry, with the matrices written out in place of names.

```lean
/-- For three bands with parities `(+,+,-)` at `0` and `(+,-,-)` at the zone boundary, the diagonal
parity matrices square to one, a rotation `L` and a rotation with a sign change `K` satisfy
`L P₀ K = P₁`, and the trace of `P₀` exceeds that of `P₁` by two. -/
theorem inversion_protected_centres_witness :
    (!![1, 0, 0; 0, 1, 0; 0, 0, -1] * !![1, 0, 0; 0, 1, 0; 0, 0, -1] :
      Matrix (Fin 3) (Fin 3) ℂ) = 1 ∧
    (!![1, 0, 0; 0, -1, 0; 0, 0, -1] * !![1, 0, 0; 0, -1, 0; 0, 0, -1] :
      Matrix (Fin 3) (Fin 3) ℂ) = 1 ∧
    (!![3/5, 0, -4/5; 0, 1, 0; 4/5, 0, 3/5] * !![1, 0, 0; 0, 1, 0; 0, 0, -1] *
      !![3/5, 0, -4/5; 0, -1, 0; 4/5, 0, 3/5] : Matrix (Fin 3) (Fin 3) ℂ) =
      !![1, 0, 0; 0, -1, 0; 0, 0, -1] ∧
    (!![1, 0, 0; 0, 1, 0; 0, 0, -1] : Matrix (Fin 3) (Fin 3) ℂ).trace -
      (!![1, 0, 0; 0, -1, 0; 0, 0, -1] : Matrix (Fin 3) (Fin 3) ℂ).trace = 2 := by
  refine ⟨?_, ?_, ?_, ?_⟩
  · ext i j
    fin_cases i <;> fin_cases j <;> norm_num [Matrix.mul_apply, Fin.sum_univ_succ]
  · ext i j
    fin_cases i <;> fin_cases j <;> norm_num [Matrix.mul_apply, Fin.sum_univ_succ]
  · ext i j
    fin_cases i <;> fin_cases j <;> norm_num [Matrix.mul_apply, Fin.sum_univ_succ]
  · rw [Matrix.trace_fin_three, Matrix.trace_fin_three]
    -- read off the diagonal entries
    change ((1 : ℂ) + 1 + -1) - (1 + -1 + -1) = 2
    norm_num
```

## (g) A case of equality

Let $T^2=1$ and $S=1$. Show that
$$N_{1T}(-1)=\tfrac12\,|\mathrm{tr}\,1-\mathrm{tr}\,T| .$$

**Solution.** The loop is $T$ itself. Part (a) with $\varepsilon=-1$ gives $2N_T(-1)=m-\mathrm{tr}\,T$. The left side is not negative, so the right side equals its absolute value, and $\mathrm{tr}\,1=m$.

In the setting of (e), $S=1$ means that every occupied state at $k=0$ is even. In Lean, `e` writes the trace difference as twice a count, and `abs_of_nonneg` removes the absolute value.

```lean
/-- The bound of `half_cell_centres` is attained when `S = 1`: for every `T` with `T² = 1`, the
multiplicity of `-1` in the product `1 T` equals `|tr 1 - tr T| / 2`. -/
theorem half_cell_centres_sharp {T : Matrix n n ℂ} (hT : T * T = 1) :
    ‖(1 : Matrix n n ℂ).trace - T.trace‖ / 2 = centreCount (1 * T) (-1) := by
  have h := two_mul_parity_count hT (ε := -1) (by norm_num)
  have e : (1 : Matrix n n ℂ).trace - T.trace = ((2 * (centreCount T (-1) : ℝ) : ℝ) : ℂ) := by
    rw [Matrix.trace_one]
    push_cast
    linear_combination -h
  rw [one_mul, e, Complex.norm_real, Real.norm_eq_abs, abs_of_nonneg (by positivity)]
  ring
```

## (h) Where inversion sends a Wannier centre

Let $S^2=T^2=1$ and $STv=zv$. Show that the inverted state $Sv$ satisfies
$$z\,(ST)(Sv)=Sv .$$

**Solution.** Move $z$ next to $v$ and replace $zv$ by $STv$:
$$z\,STSv=STS(zv)=STS\,STv=ST\,Tv=Sv .$$

For $v\neq0$ the number $z$ is not zero, because $ST$ is invertible, and $Sv\neq0$. So $Sv$ is an eigenvector with eigenvalue $1/z$. For a unitary loop this is the complex conjugate of $z$: a centre at $x$ has a partner at $-x$, as with the pair in (f). At $x=0$ and at half a cell the two positions agree up to a lattice translation, and a state can be its own partner, as the second state in (f) is.

The Lean statement keeps $z$ on the left and so needs neither a division nor $v\neq0$. The symbol `*ᵥ` applies a matrix to a vector, and `key` is the identity $STSST=S$.

```lean
/-- If `S² = T² = 1` and `v` satisfies `S T v = z v`, then the vector `S v` satisfies
`z (S T) (S v) = S v`. -/
theorem inverted_state {S T : Matrix n n ℂ} (hS : S * S = 1) (hT : T * T = 1)
    {z : ℂ} {v : n → ℂ} (h : (S * T) *ᵥ v = z • v) :
    z • ((S * T) *ᵥ (S *ᵥ v)) = S *ᵥ v := by
  have key : S * (T * (S * (S * T))) = S := by
    rw [← mul_assoc S S T, hS, one_mul, hT, mul_one]
  rw [← Matrix.mulVec_smul, ← Matrix.mulVec_smul, ← h, Matrix.mulVec_mulVec,
    Matrix.mulVec_mulVec]
  simp only [mul_assoc]
  rw [key]

end InversionWilsonLoop
```

```lean
#print axioms InversionWilsonLoop.two_mul_parity_count
#print axioms InversionWilsonLoop.inversion_protected_centres
#print axioms InversionWilsonLoop.half_cell_centres_sharp
#print axioms InversionWilsonLoop.inverted_state
```

```
'InversionWilsonLoop.two_mul_parity_count' depends on axioms: [propext, Classical.choice, Quot.sound]
'InversionWilsonLoop.inversion_protected_centres' depends on axioms: [propext, Classical.choice, Quot.sound]
'InversionWilsonLoop.half_cell_centres_sharp' depends on axioms: [propext, Classical.choice, Quot.sound]
'InversionWilsonLoop.inverted_state' depends on axioms: [propext, Classical.choice, Quot.sound]
```
